import Mathlib

/-!
# Trace-map invariant and band-centre root sums of the Fibonacci hopping chain

An infinite tight-binding chain has zero on-site energies and bond strengths ta and tb, ordered by the Fibonacci words B, A, AB, ABA, … (A stands for ta, B for tb). A half-trace is half the trace of a word's transfer matrix at energy en. y0, y1 and y2 are the half-traces of B, A and AB; xx, yy and zz are those of three consecutive words, latest first.

For a word whose half-trace x is an odd polynomial in the energy, with slope d at zero energy, let u = (d·energy)². The numbers a2 and a3 are the sums of 1/η² and 1/η³ over the roots η of 1 − x² in u, counted with multiplicity. The values of u at the nonzero roots of x are called ρ, each counted once.
-/

open Real

namespace TraceMapInvariantAndBandCentre

/-- The expression xx² + yy² + zz² − 2·xx·yy·zz keeps its value when zz is replaced by 2·xx·yy − zz, the half-trace of the next word. -/
theorem trace_map_preserves_invariant (xx yy zz : ℝ) :
    xx ^ 2 + yy ^ 2 + (2 * xx * yy - zz) ^ 2 - 2 * xx * yy * (2 * xx * yy - zz) = xx ^ 2 + yy ^ 2 + zz ^ 2 - 2 * xx * yy * zz := by
  ring

/-- For the half-traces of the words B, A and AB, the invariant y0² + y1² + y2² − 2·y0·y1·y2 − 1 equals (ta/tb − tb/ta)²/4, whatever the positive energy. -/
theorem invariant_from_bond_strengths (en ta tb y0 y1 y2 : ℝ) (hen : 0 < en) (hta : 0 < ta) (htb : 0 < tb)
    (ey0 : y0 = en / (2 * tb)) (ey1 : y1 = en / (2 * ta))
    (ey2 : y2 = (en ^ 2 - ta ^ 2 - tb ^ 2) / (2 * ta * tb)) :
    y0 ^ 2 + y1 ^ 2 + y2 ^ 2 - 2 * y0 * y1 * y2 - 1 = (ta / tb - tb / ta) ^ 2 / 4 := by
  subst ey2 ey1 ey0
  field_simp
  ring

/-- With (1 − a2)/4 inserted for the sum S of 1/ρ, the expression 2S² − (a3/3 − a2/2 + 1/6) for the sum of 1/ρ² becomes a2²/8 + a2/4 − a3/3 − 1/24. -/
theorem inverse_square_root_sum_eliminated (a2 a3 : ℝ) (ha2 : 0 < a2) (ha3 : 0 < a3) :
    2 * ((1 - a2) / 4) ^ 2 - (a3 / 3 - a2 / 2 + 1 / 6) = a2 ^ 2 / 8 + a2 / 4 - a3 / 3 - 1 / 24 := by
  ring

end TraceMapInvariantAndBandCentre
